import Mathlib

/-!
# Hole density in the drift layer of a p-i-n diode

A diamond p-i-n diode has a neutral drift layer from x = −W0/2 at the p⁺ region to x = W0/2 at the n⁺ region. It carries the forward current density J0 towards +x. Electrons and holes have the same mobility and the same diffusion constant D0. Holes recombine at the rate p/T0 per volume, where p is the hole density and T0 the lifetime. q0 is the elementary charge and L0 = √(D0·T0) the diffusion length. The steady profiles p(x) assume no fixed charge. a0 is the share of J0 carried by electrons leaking into the p⁺ region, b0 the share carried by holes leaking into the n⁺ region; where they do not appear, there is no leakage. A pulse of height J0 starts at time zero in a layer without holes, and pt is the mean hole density at time t.
-/

open Real

namespace HoleDensityInTheDriftLayer

/-- Without leakage, the steady hole density profile has the slope J0·T0/(2·q0·L0²) at the n⁺ end of the layer. -/
theorem hole_profile_slope_at_n_end (J0 W0 T0 q0 L0 : ℝ) (hJ0 : 0 < J0) (hW0 : 0 < W0) (hT0 : 0 < T0) (hq0 : 0 < q0)
    (hL0 : 0 < L0) :
    deriv (fun x ↦ J0 * T0 * cosh (x / L0) / (2 * q0 * L0 * sinh (W0 / (2 * L0)))) (W0 / 2) = J0 * T0 / (2 * q0 * L0 ^ 2) := by
  have hder : HasDerivAt (fun x ↦ J0 * T0 * cosh (x / L0) / (2 * q0 * L0 * sinh (W0 / (2 * L0)))) _ (W0 / 2) :=
    (((hasDerivAt_id' _).div_const L0).cosh.const_mul (J0 * T0)).div_const (2 * q0 * L0 * sinh (W0 / (2 * L0)))
  rw [hder.deriv]
  field_simp

/-- For the steady hole density profile with leakage at both ends, the hole current density at the n⁺ end, J0/2 − q0·D0·dp/dx, equals b0·J0. -/
theorem hole_current_at_n_end_with_leakage (J0 W0 q0 L0 D0 a0 b0 : ℝ) (hJ0 : 0 < J0) (hW0 : 0 < W0) (hq0 : 0 < q0) (hL0 : 0 < L0)
    (hD0 : 0 < D0) (ha0 : 0 < a0) (hb0 : 0 < b0) :
    J0 / 2 - q0 * D0 * deriv (fun x ↦ L0 * J0 / (2 * q0 * D0) * ((1 - a0 - b0) * cosh (x / L0) / sinh (W0 / (2 * L0)) + (a0 - b0) * sinh (x / L0) / cosh (W0 / (2 * L0)))) (W0 / 2) = b0 * J0 := by
  have hder : HasDerivAt (fun x ↦ L0 * J0 / (2 * q0 * D0) * ((1 - a0 - b0) * cosh (x / L0) / sinh (W0 / (2 * L0)) + (a0 - b0) * sinh (x / L0) / cosh (W0 / (2 * L0)))) _ (W0 / 2) :=
    (((((hasDerivAt_id' _).div_const L0).cosh.const_mul (1 - a0 - b0)).div_const (sinh (W0 / (2 * L0)))).fun_add ((((hasDerivAt_id' _).div_const L0).sinh.const_mul (a0 - b0)).div_const (cosh (W0 / (2 * L0))))).const_mul (L0 * J0 / (2 * q0 * D0))
  rw [hder.deriv]
  field_simp
  ring

/-- During the pulse, the exponential build-up of the mean hole density satisfies the hole balance: its rate of change is the supply J0/(q0·W0) minus the recombination pt/T0. -/
theorem pulse_mean_density_satisfies_hole_balance (t J0 W0 T0 q0 pt : ℝ) (ht : 0 < t) (hJ0 : 0 < J0) (hW0 : 0 < W0) (hT0 : 0 < T0)
    (hq0 : 0 < q0) (ept : pt = J0 * T0 / (q0 * W0) * (1 - exp ((-t) / T0))) :
    deriv (fun t ↦ J0 * T0 / (q0 * W0) * (1 - exp ((-t) / T0))) t = J0 / (q0 * W0) - pt / T0 := by
  subst ept
  have hder : HasDerivAt (fun t ↦ J0 * T0 / (q0 * W0) * (1 - exp ((-t) / T0))) _ t :=
    (((hasDerivAt_id' _).fun_neg.div_const T0).exp.const_sub 1).const_mul (J0 * T0 / (q0 * W0))
  rw [hder.deriv]
  field_simp
  ring

end HoleDensityInTheDriftLayer
